import Mathlib

/-!
# Dispersion of the two-level hyperpolarisability of a model LiH molecule

A model LiH molecule has fixed nuclei, two real states and no damping, with all fields along its axis. Here x is the transition energy and w = ħω the photon energy, with w ≠ x and, for second-harmonic generation, 2w ≠ x. Let m be the transition dipole and Δ the excited-state dipole minus the ground-state dipole. With the dipole expanded as μ₀ + αF + ½βF² + … in the field F, the static hyperpolarisability is β(0) = 6m²Δ/x².

Two results of perturbation theory are taken as given. In a field F₀ cos ωt, the coefficient of e^(−2iωt) in the dipole is m²ΔF₀²/4 times a sum of three reciprocal products of energy denominators. The Pockels dispersion factor β(−ω;ω,0)/β(0) is x²(3x² − w²)/[3(x² − w²)²]. The symbol uu stands for x²/(x² − w²).
-/

open Real

namespace DispersionOfTheTwoLevelHyperpolarisability

/-- For positive x and w away from the resonances w = x and 2w = x, the three terms of the second-harmonic dipole, 1/[(x − w)(x − 2w)], 1/[(x + w)(x + 2w)] and 1/[(x − w)(x + w)], add up to 3x²/[(x² − w²)(x² − 4w²)]. -/
theorem second_harmonic_denominator_sum (x w : ℝ) (hx : 0 < x) (hw : 0 < w) (hne : (x - w) * (x - 2 * w) ≠ 0)
    (hne1 : (x - w) * (x + w) ≠ 0) (hne2 : (x ^ 2 - w ^ 2) * (x ^ 2 - 4 * w ^ 2) ≠ 0) :
    1 / ((x - w) * (x - 2 * w)) + 1 / ((x + w) * (x + 2 * w)) + 1 / ((x - w) * (x + w)) = 3 * x ^ 2 / ((x ^ 2 - w ^ 2) * (x ^ 2 - 4 * w ^ 2)) := by
  grind

/-- For positive x and w with w ≠ x, the Pockels dispersion factor x²(3x² − w²)/[3(x² − w²)²] equals (uu + 2uu²)/3, where uu = x²/(x² − w²). -/
theorem pockels_factor_quadratic_in_resonance_factor (x w uu : ℝ) (hx : 0 < x) (hw : 0 < w) (hne : x ^ 2 - w ^ 2 ≠ 0)
    (hne1 : 3 * (x ^ 2 - w ^ 2) ^ 2 ≠ 0) (euu : uu = x ^ 2 / (x ^ 2 - w ^ 2)) :
    (uu + 2 * uu ^ 2) / 3 = x ^ 2 * (3 * x ^ 2 - w ^ 2) / (3 * (x ^ 2 - w ^ 2) ^ 2) := by
  subst euu
  field_simp
  ring

end DispersionOfTheTwoLevelHyperpolarisability
